import Mathlib

/-!
# Mean and variance in the self-accelerating etching of phosphosilicate glass

Hydrogen fluoride vapour etches a column of phosphosilicate glass, modelled as equal cubes with one phosphorus atom each. The cubes are removed one at a time, at random. Each removed cube leaves behind one nonvolatile acid molecule, which holds water, and this water speeds up the etching. With N cubes removed, the next one goes with probability per time v + b·N. Here v is the removal rate without any acid, and b is the constant increase of the rate per cube already removed. The time since the start of etching is ts, and no cube is missing at time zero. D is the mean number of cubes removed by the time ts, which is the mean etched depth in units of the cube edge. V is the variance of the number of cubes removed.
-/

open Real

namespace MeanAndVarianceInTheSelf

/-- The mean number of removed cubes, given by D = (v/b)·(exp(b·ts) − 1), has the time derivative v + b·D. -/
theorem mean_removed_cubes_satisfies_growth_equation (v b ts D : ℝ) (hv : 0 < v) (hb : 0 < b) (hts : 0 < ts)
    (eD : D = v / b * (exp (b * ts) - 1)) :
    deriv (fun ts ↦ v / b * (exp (b * ts) - 1)) ts = v + b * D := by
  subst eD
  have hder : HasDerivAt (fun ts ↦ v / b * (exp (b * ts) - 1)) _ ts :=
    (((hasDerivAt_id' _).const_mul b).exp.sub_const 1).const_mul (v / b)
  rw [hder.deriv]
  field_simp
  ring

/-- The variance of the number of removed cubes, given by V = (v/b)·exp(b·ts)·(exp(b·ts) − 1), has the time derivative 2·b·V + v·exp(b·ts). -/
theorem variance_removed_cubes_satisfies_growth_equation (v b ts V : ℝ) (hv : 0 < v) (hb : 0 < b) (hts : 0 < ts)
    (eV : V = v / b * exp (b * ts) * (exp (b * ts) - 1)) :
    deriv (fun ts ↦ v / b * exp (b * ts) * (exp (b * ts) - 1)) ts = 2 * b * V + v * exp (b * ts) := by
  subst eV
  have hder : HasDerivAt (fun ts ↦ v / b * exp (b * ts) * (exp (b * ts) - 1)) _ ts :=
    (((hasDerivAt_id' _).const_mul b).exp.const_mul (v / b)).fun_mul (((hasDerivAt_id' _).const_mul b).exp.sub_const 1)
  rw [hder.deriv]
  field_simp
  ring

end MeanAndVarianceInTheSelf
